import Mathlib

/-!
# Carrier trapping and the apparent photoconductance lifetime in silicon

A silicon wafer is under steady, uniform illumination, with dark free and trapped minority-carrier densities set to zero. In n-type material, traps exchange holes with the valence band alone; in p-type material, the traps hold electrons instead. Trapped carriers do not conduct, but the majority carriers that neutralise them do. p is the free minority-carrier density, w or ptrap the trapped density, and un and up are the constant electron and hole mobilities. For hole traps, Nt is the trap density, tt the mean capture time of a free hole when all traps are empty, tg the mean release time of a trapped hole, tr the constant recombination lifetime, and x the free hole density divided by Nt·tt/tg. The apparent density is the photoconductivity divided by the elementary charge and by un + up; the apparent lifetime is this density divided by the generation rate.
-/

open Real

namespace CarrierTrappingAndTheApparentPhotoconductance

/-- In n-type material with hole traps, the apparent density is the free hole density plus the trapped hole density weighted by un/(un + up). -/
theorem apparent_density_with_hole_traps (p w un up : ℝ) (hp : 0 < p) (hw : 0 < w) (hun : 0 < un) (hup : 0 < up) :
    (un * (p + w) + up * p) / (un + up) = p + un / (un + up) * w := by
  field_simp
  ring

/-- If the trapped hole density is Nt·p/(p + Nt·tt/tg), the capture rate, reduced by the filled fraction of the traps, equals the release rate. -/
theorem trapped_hole_density_balances_capture_and_release (p Nt tt tg ptrap : ℝ) (hp : 0 < p) (hNt : 0 < Nt) (htt : 0 < tt) (htg : 0 < tg)
    (eptrap : ptrap = Nt * p / (p + Nt * tt / tg)) :
    p / tt * (1 - ptrap / Nt) = ptrap / tg := by
  subst eptrap
  field_simp
  ring

/-- With this trapped hole density and a generation rate equal to the free hole density divided by tr, the apparent lifetime is tr times 1 + (un/(un + up))·(tg/tt)/(1 + x). -/
theorem apparent_lifetime_with_finite_hole_trap_density (Nt tr tt tg un up x : ℝ) (hNt : 0 < Nt) (htr : 0 < tr) (htt : 0 < tt) (htg : 0 < tg)
    (hun : 0 < un) (hup : 0 < up) (hx : 0 < x) :
    tr * (x * Nt * tt / tg + un / (un + up) * (Nt * (x * Nt * tt / tg) / (x * Nt * tt / tg + Nt * tt / tg))) / (x * Nt * tt / tg) = tr * (1 + un / (un + up) * tg / tt / (1 + x)) := by
  field_simp
  ring

/-- In p-type material with electron traps, the apparent density is the free electron density plus the trapped electron density weighted by up/(un + up). -/
theorem apparent_density_with_electron_traps (p w un up : ℝ) (hp : 0 < p) (hw : 0 < w) (hun : 0 < un) (hup : 0 < up) :
    (un * p + up * (p + w)) / (un + up) = p + up / (un + up) * w := by
  field_simp
  ring

end CarrierTrappingAndTheApparentPhotoconductance
